import Mathlib

/-!
# Differential capacitance of a classical inversion layer

Electrons collect at the surface x = 0 of p-type silicon, which fills x > 0. They obey Boltzmann statistics; the acceptor charge lies deeper than the electron layer, and holes in the layer are neglected.

q is the elementary charge, kt the thermal energy, ep the absolute permittivity of silicon and nb the electron density in the neutral body. ph is the surface potential relative to that body. Q is the magnitude of the mobile electron charge per area, Qph its value at ph, and Qd the magnitude of the depletion charge per area, held fixed. Fd is the field at the deep edge of the layer, and x0 is the distance outside the surface at which the formula for the field diverges. A is the oxide capacitance per area, and B is the layer's differential capacitance dQ/dph per area.
-/

open Real

namespace DifferentialCapacitanceOfAClassicalInversion

/-- For the field Fd·coth(q·Fd·(x + x0)/(2·kt)), the electron density at the surface given by Gauss's law equals the squared total charge per area minus the squared depletion charge per area, divided by 2·ep·kt. The total charge is ep times the surface field, and the depletion charge is ep·Fd. -/
theorem surface_density_of_coth_field (x0 Fd q kt ep : ℝ) (hx0 : 0 < x0) (hFd : 0 < Fd) (hq : 0 < q) (hkt : 0 < kt)
    (hep : 0 < ep) (hne : sinh (q * Fd * (0 + x0) / (2 * kt)) ≠ 0) :
    (-ep) * deriv (fun x ↦ Fd * cosh (q * Fd * (x + x0) / (2 * kt)) / sinh (q * Fd * (x + x0) / (2 * kt))) 0 / q = ((ep * (Fd * cosh (q * Fd * (0 + x0) / (2 * kt)) / sinh (q * Fd * (0 + x0) / (2 * kt)))) ^ 2 - (ep * Fd) ^ 2) / (2 * ep * kt) := by
  have hder : HasDerivAt (fun x ↦ Fd * cosh (q * Fd * (x + x0) / (2 * kt)) / sinh (q * Fd * (x + x0) / (2 * kt))) _ 0 :=
    (((((hasDerivAt_id' _).add_const x0).const_mul (q * Fd)).div_const (2 * kt)).cosh.const_mul Fd).fun_div ((((hasDerivAt_id' _).add_const x0).const_mul (q * Fd)).div_const (2 * kt)).sinh (by positivity)
  rw [hder.deriv]
  field_simp
  ring

/-- If the mobile charge depends on the surface potential as −Qd + √(Qd² + 2·ep·kt·nb·exp(q·ph/kt)), its derivative with respect to ph is q·Qph/(2·kt) times (Qph + 2·Qd)/(Qph + Qd). -/
theorem layer_capacitance_at_fixed_depletion_charge (q kt ep Qd nb ph Qph : ℝ) (hq : 0 < q) (hkt : 0 < kt) (hep : 0 < ep) (hQd : 0 < Qd)
    (hnb : 0 < nb) (hph : 0 < ph) (hne : Qph + Qd ≠ 0)
    (eQph : Qph = (-Qd) + √(Qd ^ 2 + 2 * ep * kt * nb * exp (q * ph / kt))) :
    deriv (fun ph ↦ (-Qd) + √(Qd ^ 2 + 2 * ep * kt * nb * exp (q * ph / kt))) ph = q * Qph / (2 * kt) * (Qph + 2 * Qd) / (Qph + Qd) := by
  subst eQph
  have hder : HasDerivAt (fun ph ↦ (-Qd) + √(Qd ^ 2 + 2 * ep * kt * nb * exp (q * ph / kt))) _ ph :=
    ((((((hasDerivAt_id' _).const_mul q).div_const kt).exp.const_mul (2 * ep * kt * nb)).const_add (Qd ^ 2)).sqrt (by positivity)).const_add (-Qd)
  rw [hder.deriv]
  grind

/-- The charge factor Q·(Q + 2·Qd)/(Q + Qd) of the layer capacitance equals the total charge Q + Qd minus Qd² divided by the total charge. -/
theorem capacitance_charge_factor_in_total_charge (Q Qd : ℝ) (hQ : 0 < Q) (hQd : 0 < Qd) :
    Q * (Q + 2 * Qd) / (Q + Qd) = Q + Qd - Qd ^ 2 / (Q + Qd) := by
  field_simp
  ring

/-- When the oxide capacitance A and the layer capacitance B are in series, the fraction of capacitance lost relative to the oxide alone is A/(A + B). -/
theorem gate_capacitance_loss_fraction (A B : ℝ) (hA : 0 < A) (hB : 0 < B) :
    1 - 1 / (1 / A + 1 / B) / A = A / (A + B) := by
  field_simp
  ring

end DifferentialCapacitanceOfAClassicalInversion
